import Mathlib

/-!
# Sensitivity of the roughening coverage and its scaling exponent to measured data

A crystal surface grows layer by layer from a flat start, with shot noise and linear fourth-order smoothing (−κ∇⁴h, h being the height) on a two-dimensional surface. The roughening coverage T is the coverage in monolayers at which the height variance reaches one layer squared. With only the leading harmonic kept, the specular antiphase intensities u and w at completed layers, read at coverages θ₁ < θ₃, give T = π⁴(√θ₃ − √θ₁)²/(log(u/w))². This is the meaning of u and w in the first theorem.

The second theorem compares two runs A and B with roughening coverages ta and tb. There u and w are the diffuse satellite positions of A and B, each the reciprocal of the island spacing L. If T ∝ L^p, the exponent is p = log(tb/ta)/log(u/w). Here log is the natural logarithm.
-/

open Real

namespace SensitivityOfTheRougheningCoverageAnd

/-- Per relative change of the first intensity u, the roughening coverage in units of π⁴(√θ₃ − √θ₁)² changes at the rate −2/(log(u/w))³. -/
theorem roughening_coverage_sensitivity_to_first_intensity (u w : ℝ) (hu : 0 < u) (hw : 0 < w) (hne : (log (u / w)) ^ 2 ≠ 0)
    (hne1 : (log (u / w)) ^ 3 ≠ 0) :
    u * deriv (fun u ↦ 1 / (log (u / w)) ^ 2) u = (-2) / (log (u / w)) ^ 3 := by
  have hder : HasDerivAt (fun u ↦ 1 / (log (u / w)) ^ 2) _ u :=
    (hasDerivAt_const _ 1).fun_div ((((hasDerivAt_id' _).div_const w).log (by positivity)).fun_pow 2) hne
  rw [hder.deriv]
  grind

/-- Per relative change of the satellite position u of run A, with tb, ta and w held fixed, the exponent p changes at the rate −log(tb/ta)/(log(u/w))², which is −p/log(u/w). -/
theorem scaling_exponent_sensitivity_to_satellite_position (ta tb u w : ℝ) (hta : 0 < ta) (htb : 0 < tb) (hu : 0 < u) (hw : 0 < w)
    (hne : log (u / w) ≠ 0) (hne1 : (log (u / w)) ^ 2 ≠ 0) :
    u * deriv (fun u ↦ log (tb / ta) / log (u / w)) u = (-log (tb / ta)) / (log (u / w)) ^ 2 := by
  have hder : HasDerivAt (fun u ↦ log (tb / ta) / log (u / w)) _ u :=
    (hasDerivAt_const _ (log (tb / ta))).fun_div (((hasDerivAt_id' _).div_const w).log (by positivity)) hne
  rw [hder.deriv]
  field_simp
  ring

end SensitivityOfTheRougheningCoverageAnd
